import Mathlib

/-!
# Energy release rate and gap of a wafer pair opened by a blade

A blade is pushed between two bonded wafers of equal thickness and opens a crack. Each wafer arm is treated as a slender elastic beam with small slopes, held rigidly at the crack tip and without shear deformation. Energies are taken per unit width of the crack front.

L is the distance from the crack tip to the blade contact, B the bending stiffness of one arm per unit width, and D the gap between the arms at the blade. The elastic energy of both arms together is 3BD²/(4L³), and the curvature of one arm at the tip is 3D/(2L²). This curvature is called k in the second theorem, where the gap at distance x from the tip is kx²(1 − x/(3L)). a and b are the distances of two points from the tip.
-/

open Real

namespace EnergyReleaseRateAndGapOf

/-- The elastic energy of the two arms falls with crack length L, at fixed opening D, at a rate equal to the bending stiffness B times the square of the tip curvature 3D/(2L²). -/
theorem energy_release_rate_eq_stiffness_mul_tip_curvature_sq (L B D : ℝ) (hL : 0 < L) (hB : 0 < B) (hD : 0 < D) :
    -deriv (fun L ↦ 3 * B * D ^ 2 / (4 * L ^ 3)) L = B * (3 * D / (2 * L ^ 2)) ^ 2 := by
  have hder : HasDerivAt (fun L ↦ 3 * B * D ^ 2 / (4 * L ^ 3)) _ L :=
    (hasDerivAt_const _ (3 * B * D ^ 2)).fun_div (((hasDerivAt_id' _).fun_pow 3).const_mul 4) (by positivity)
  rw [hder.deriv]
  field_simp
  ring

/-- The difference between the gaps at b and a, divided by b² − a², equals the tip curvature k times the factor 1 − (a² + ab + b²)/(3L(a + b)). -/
theorem gap_difference_div_sq_distance_difference (L a b k : ℝ) (hL : 0 < L) (ha : 0 < a) (hb : 0 < b) (hk : 0 < k)
    (hne : b ^ 2 - a ^ 2 ≠ 0) :
    (k * b ^ 2 * (1 - b / (3 * L)) - k * a ^ 2 * (1 - a / (3 * L))) / (b ^ 2 - a ^ 2) = k * (1 - (a ^ 2 + a * b + b ^ 2) / (3 * L * (a + b))) := by
  field_simp
  ring

end EnergyReleaseRateAndGapOf
